import Mathlib

/-!
# Effective interaction and stability of a partly deprotected copolymer in a solvent

A random copolymer of deprotected units A and protected units B mixes incompressibly with solvent S. Chains have Nn solvent-sized segments; ph is the polymer volume fraction, x the deprotected share of polymer volume, and fA, fB, fS the species' volume fractions. The pair parameters cAS, cBS, cAB (assumed positive) give the interaction energy uu per segment volume, in units of kT. The effective polymer–solvent parameter is chi, with slope chip = d(chi)/dx; bs = cAS−cBS−cAB and cs = 1/2−cBS.

A weak concentration wave has volume-fraction amplitudes dA, dB, dS, polymer amplitude rho, composition amplitude mc, mean-potential amplitudes UA, UB, US and pressure amplitude Pr. In the random phase approximation, the stability function Gsym is the determinant of the long-wave inverse response matrix for (rho, mc), divided by its mc diagonal element. Finally, sv = x(1−x), Ksym = sv·chip² and Lsym = 2·cAB·sv.
-/

open Real

namespace EffectiveInteractionAndStabilityOfA

/-- The effective parameter minus 1/2 equals cAB·x² + bs·x − cs, a quadratic in the deprotected share x. -/
theorem effective_parameter_minus_half_is_quadratic (x cAS cBS cAB bs chi cs : ℝ) (hx : 0 < x) (hcAS : 0 < cAS) (hcBS : 0 < cBS)
    (hcAB : 0 < cAB) (ebs : bs = cAS - cBS - cAB)
    (echi : chi = x * cAS + (1 - x) * cBS - x * (1 - x) * cAB) (ecs : cs = 1 / 2 - cBS) :
    chi - 1 / 2 = cAB * x ^ 2 + bs * x - cs := by
  subst ecs echi ebs
  ring

/-- The interaction energy of the mixture minus ph times that of the dry copolymer, which is the energy of mixing per segment volume, equals chi·ph·(1 − ph). -/
theorem mixing_energy_in_terms_of_effective_parameter (x ph cAS cBS cAB chi fA fB fS uu : ℝ) (hx : 0 < x) (hph : 0 < ph) (hcAS : 0 < cAS)
    (hcBS : 0 < cBS) (hcAB : 0 < cAB)
    (echi : chi = x * cAS + (1 - x) * cBS - x * (1 - x) * cAB) (efA : fA = x * ph)
    (efB : fB = (1 - x) * ph) (efS : fS = 1 - ph)
    (euu : uu = cAS * fA * fS + cBS * fB * fS + cAB * fA * fB) :
    uu - ph * (cAS * (x * 1) * (1 - 1) + cBS * ((1 - x) * 1) * (1 - 1) + cAB * (x * 1) * ((1 - x) * 1)) = chi * ph * (1 - ph) := by
  subst euu efS efB efA echi
  ring

/-- For a wave with dA = x·rho + mc and dB = (1 − x)·rho − mc, the composition amplitude mc equals (1 − x)·dA − x·dB. -/
theorem composition_amplitude_from_species_amplitudes (x rho mc dA dB : ℝ) (hx : 0 < x) (edA : dA = x * rho + mc)
    (edB : dB = (1 - x) * rho - mc) :
    (1 - x) * dA - x * dB = mc := by
  subst edB edA
  ring

/-- The coupling UA·dA + UB·dB splits into two terms: x·UA + (1 − x)·UB couples to the polymer amplitude, and UA − UB couples to the composition amplitude. -/
theorem potentials_coupling_to_polymer_and_composition_amplitudes (x cAS cBS cAB rho mc Pr dB dS UA dA UB : ℝ) (hx : 0 < x) (hcAS : 0 < cAS)
    (hcBS : 0 < cBS) (hcAB : 0 < cAB) (edB : dB = (1 - x) * rho - mc) (edS : dS = -rho)
    (eUA : UA = cAB * dB + cAS * dS + Pr) (edA : dA = x * rho + mc)
    (eUB : UB = cAB * dA + cBS * dS + Pr) :
    UA * dA + UB * dB = (x * UA + (1 - x) * UB) * rho + (UA - UB) * mc := by
  subst eUB edA eUA edS edB
  ring

/-- The mean potential coupling to the polymer amplitude, x·UA + (1 − x)·UB, minus the solvent potential US equals −2·chi·rho − chip·mc. The pressure amplitude cancels. -/
theorem polymer_minus_solvent_mean_potential (x cAS cBS cAB rho mc Pr dB dS UA dA UB US chi chip : ℝ) (hx : 0 < x) (hcAS : 0 < cAS)
    (hcBS : 0 < cBS) (hcAB : 0 < cAB) (edB : dB = (1 - x) * rho - mc) (edS : dS = -rho)
    (eUA : UA = cAB * dB + cAS * dS + Pr) (edA : dA = x * rho + mc)
    (eUB : UB = cAB * dA + cBS * dS + Pr) (eUS : US = cAS * dA + cBS * dB + Pr)
    (echi : chi = x * cAS + (1 - x) * cBS - x * (1 - x) * cAB)
    (echip : chip = cAS - cBS - (1 - 2 * x) * cAB) :
    x * UA + (1 - x) * UB - US = (-2) * chi * rho - chip * mc := by
  subst echip echi eUS eUB edA eUA edS edB
  ring

/-- The mean potential coupling to the composition amplitude, UA − UB, equals −chip·rho − 2·cAB·mc. The pressure amplitude cancels. -/
theorem mean_potential_coupling_to_composition (x cAS cBS cAB rho mc Pr dB dS UA dA UB chip : ℝ) (hx : 0 < x) (hcAS : 0 < cAS)
    (hcBS : 0 < cBS) (hcAB : 0 < cAB) (edB : dB = (1 - x) * rho - mc) (edS : dS = -rho)
    (eUA : UA = cAB * dB + cAS * dS + Pr) (edA : dA = x * rho + mc)
    (eUB : UB = cAB * dA + cBS * dS + Pr) (echip : chip = cAS - cBS - (1 - 2 * x) * cAB) :
    UA - UB = (-chip) * rho - 2 * cAB * mc := by
  subst echip eUB edA eUA edS edB
  ring

/-- Where the denominators are nonzero, the stability function Gsym = 1/(Nn·ph) + 1/(1 − ph) − 2·chi − Ksym·ph/(1 − Lsym·ph) equals 1/(Nn·ph) + 1 − 2·chi + ph·W, with W = [(1 − Ksym)(1 − ph) + (1 − Lsym)·ph]/[(1 − ph)(1 − Lsym·ph)]. -/
theorem stability_function_rearranged (x ph cAS cBS cAB Nn chip sv Ksym Lsym chi Gsym : ℝ) (hx : 0 < x) (hph : 0 < ph)
    (hcAS : 0 < cAS) (hcBS : 0 < cBS) (hcAB : 0 < cAB) (hNn : 0 < Nn) (hne : 1 - ph ≠ 0)
    (hne1 : 1 - Lsym * ph ≠ 0) (hne2 : (1 - ph) * (1 - Lsym * ph) ≠ 0)
    (echip : chip = cAS - cBS - (1 - 2 * x) * cAB) (esv : sv = x * (1 - x))
    (eKsym : Ksym = sv * chip ^ 2) (eLsym : Lsym = 2 * cAB * sv)
    (echi : chi = x * cAS + (1 - x) * cBS - x * (1 - x) * cAB)
    (eGsym : Gsym = 1 / (Nn * ph) + 1 / (1 - ph) - 2 * chi - Ksym * ph / (1 - Lsym * ph)) :
    Gsym = 1 / (Nn * ph) + 1 - 2 * chi + ph * ((1 - Ksym) * (1 - ph) + (1 - Lsym) * ph) / ((1 - ph) * (1 - Lsym * ph)) := by
  subst eGsym echi eLsym eKsym esv echip
  grind

end EffectiveInteractionAndStabilityOfA
